import Mathlib

/-!
# Dissolution of a spherical void by vacancy diffusion

A spherical void in a crystal shrinks as dilute vacancies diffuse away from its wall. Diffusion is quasi-steady, exchange at the wall is fast, and gas pressure is equal inside the void and outside the crystal.

rad is the void radius (in the second theorem its starting value), rr the distance from the void's centre and dd the vacancy diffusivity. cw and cf are the vacancy concentrations, as numbers per volume, at the wall and far away. The concentration profile is cf + (cw − cf)·rad/rr.

For the dissolution time, gg is the isotropic surface energy, ww the atomic volume, th the thermal energy kT and cc the equilibrium vacancy concentration beside a flat surface. Here the far concentration equals cc, and the wall surplus is taken to first order in curvature, as cc·2·gg·ww/(th·radius). The void then loses 4π·dd·cc·2·gg·ww/th vacancies per unit time at every radius.
-/

open Real

namespace DissolutionOfASphericalVoidBy

/-- For the profile cf + (cw − cf)·rad/rr, the outward diffusive flux of vacancies at the void wall, −dd times the concentration gradient there, is dd·(cw − cf)/rad. -/
theorem outward_vacancy_flux_at_void_wall (rad dd cw cf : ℝ) (hrad : 0 < rad) (hdd : 0 < dd) (hcw : 0 < cw) (hcf : 0 < cf) :
    (-dd) * deriv (fun rr ↦ cf + (cw - cf) * rad / rr) rad = dd * (cw - cf) / rad := by
  have hder : HasDerivAt (fun rr ↦ cf + (cw - cf) * rad / rr) _ rad :=
    ((hasDerivAt_const _ ((cw - cf) * rad)).fun_div (hasDerivAt_id' _) (by positivity)).const_add cf
  rw [hder.deriv]
  field_simp
  ring

/-- The initial number of vacancies in the void, 4π·rad³/(3·ww), divided by the constant loss rate gives the dissolution time th·rad³/(6·gg·ww²·dd·cc). -/
theorem dissolution_time_from_vacancy_count_and_loss_rate (rad gg ww th dd cc : ℝ) (hrad : 0 < rad) (hgg : 0 < gg) (hww : 0 < ww) (hth : 0 < th)
    (hdd : 0 < dd) (hcc : 0 < cc) :
    4 * π * rad ^ 3 / (3 * ww) / (4 * π * dd * cc * 2 * gg * ww / th) = th * rad ^ 3 / (6 * gg * ww ^ 2 * dd * cc) := by
  field_simp
  ring

end DissolutionOfASphericalVoidBy
